import Mathlib

/-!
# Spin dependence of the large-cutoff MP2 correlation energy tail in the electron gas

Consider the uniform electron gas at zero temperature, in Hartree atomic units, with total density nn and spin polarisation zz. The fractions of spin-up and spin-down electrons are (1 + zz)/2 and (1 − zz)/2. The correlation energy is computed keeping only momentum transfers below a cutoff kc. Two premises are taken as given. First, at large cutoff the energy per electron missing from the direct random-phase approximation (RPA) is, to leading order, −4·nn/(3·kc³) at any spin polarisation, and it comes from the direct second-order term. Second, second-order Møller–Plesset theory (MP2) adds exchange, which to leading order at large momentum transfer cancels the contribution of same-spin pairs. The theorems give the algebra leading from these premises to the leading missing MP2 energy per electron.
-/

open Real

namespace SpinDependenceOfTheLargeCutoff

/-- The fraction of same-spin pairs, the sum of the squares of the spin-up and spin-down fractions, equals (1 + zz²)/2. -/
theorem same_spin_pair_fraction (zz : ℝ) :
    ((1 + zz) / 2) ^ 2 + ((1 - zz) / 2) ^ 2 = (1 + zz ^ 2) / 2 := by
  ring

/-- For positive density and cutoff, the leading RPA tail −4·nn/(3·kc³), multiplied by the fraction of pairs left after removing the up-up and down-down pairs, equals −2·nn·(1 − zz²)/(3·kc³), the expression for the leading MP2 tail. -/
theorem rpa_tail_without_same_spin_pairs_eq_mp2_tail (kc nn zz : ℝ) (hkc : 0 < kc) (hnn : 0 < nn) :
    (-4) * nn / (3 * kc ^ 3) * (1 - ((1 + zz) / 2) ^ 2 - ((1 - zz) / 2) ^ 2) = (-2) * nn * (1 - zz ^ 2) / (3 * kc ^ 3) := by
  ring

end SpinDependenceOfTheLargeCutoff
